import Mathlib

/-!
# Flexural modes and strain energy of a graphene sheet

A graphene sheet is modelled as an elastic membrane with Lamé constants lam and mm, bending rigidity kk and mass per area rr. Without a support, a flexural mode of wavevector q has squared angular frequency (kk·q⁴ + σq²)/rr, where a relative area change ep produces the tension σ = (lam + mm)·ep.

Bending also strains the sheet non-uniformly. For a strain that varies along x, w is the yy strain set by the height profile, ustar is the xx strain, and the shear strain is zero.

For the thermal height fluctuations, the modes are independent and classical. Here a is the squared wavevector, Tt the thermal energy k_BT, ss the tension and Kk the spring constant per area of a support. The mean square amplitude of a mode, times the sheet area, is G = Tt/(kk·a² + ss·a + Kk).
-/

open Real

namespace FlexuralModesAndStrainEnergyOf

/-- At zero tension, the Grüneisen parameter of a flexural mode, −d ln ω/dε at fixed wavevector with ε the relative area change, is −(λ + μ)/(2κq²). -/
theorem flexural_grueneisen_parameter_at_zero_tension (lam mm q kk rr : ℝ) (hlam : 0 < lam) (hmm : 0 < mm) (hq : 0 < q) (hkk : 0 < kk)
    (hrr : 0 < rr) :
    -deriv (fun ep ↦ log ((kk * q ^ 4 + (lam + mm) * ep * q ^ 2) / rr) / 2) 0 = (-(lam + mm)) / (2 * kk * q ^ 2) := by
  have hder : HasDerivAt (fun ep ↦ log ((kk * q ^ 4 + (lam + mm) * ep * q ^ 2) / rr) / 2) _ 0 :=
    ((((((hasDerivAt_id' _).const_mul (lam + mm)).mul_const (q ^ 2)).const_add (kk * q ^ 4)).div_const rr).log (by positivity)).div_const 2
  rw [hder.deriv]
  field_simp
  ring

/-- If the xx strain is −λw/(λ + 2μ), the yy strain is w and there is no shear, the strain energy per area is Yw²/2, with the two-dimensional Young's modulus Y = 4μ(λ + μ)/(λ + 2μ). -/
theorem strain_energy_eq_half_young_modulus_mul_sq (lam mm w ustar : ℝ) (hlam : 0 < lam) (hmm : 0 < mm) (hw : 0 < w)
    (eustar : ustar = (-lam) * w / (lam + 2 * mm)) :
    lam * (ustar + w) ^ 2 / 2 + mm * (ustar ^ 2 + w ^ 2) = 4 * mm * (lam + mm) / (lam + 2 * mm) * w ^ 2 / 2 := by
  subst eustar
  field_simp
  ring

/-- The derivative of the height fluctuation G with respect to tension, at fixed wavevector and temperature, is −aG²/(k_BT), where a is the squared wavevector. -/
theorem deriv_height_fluctuation_wrt_tension (kk a Tt ss Kk : ℝ) (hkk : 0 < kk) (ha : 0 < a) (hTt : 0 < Tt) (hss : 0 < ss)
    (hKk : 0 < Kk) :
    deriv (fun ss ↦ Tt / (kk * a ^ 2 + ss * a + Kk)) ss = (-a) * (Tt / (kk * a ^ 2 + ss * a + Kk)) ^ 2 / Tt := by
  have hder : HasDerivAt (fun ss ↦ Tt / (kk * a ^ 2 + ss * a + Kk)) _ ss :=
    (hasDerivAt_const _ Tt).fun_div ((((hasDerivAt_id' _).mul_const a).const_add (kk * a ^ 2)).add_const Kk) (by positivity)
  rw [hder.deriv]
  field_simp
  ring

end FlexuralModesAndStrainEnergyOf
